import Mathlib

/-!
# Kondo volume collapse: background pressure, scaling identities and the softening maximum

A crystal's free energy per cell is a background energy plus a Kondo free energy F = −T_K φ(T/T_K), with k_B = 1. The background has constant bulk modulus Bs; vs is the cell volume in units of the background's equilibrium volume. Ts is the temperature T, tk the Kondo temperature T_K, and −cs·tk the singlet ground-state energy. Fg and Ug are the free and internal energies for the example F = −Ts·ln(3 + exp(cs·tk/Ts)).

The exchange coupling Jρ varies as volume to the power −q, and T_K ∝ exp(−u) with u = 1/(Jρ). With pp = 1 − 1/q, assumed positive, the zero-temperature softening of the bulk modulus is proportional to u^pp·(u − pp)·exp(−u), which peaks where u − pp = √u.

Another scaling function φ is phiS = √(cs² + sg²·ts²), where ts = T/T_K and sg = ln N for a moment of degeneracy N.
-/

open Real

namespace KondoVolumeCollapseBackgroundPressureScaling

/-- The background pressure, minus the volume derivative of the background energy Bs·(vs·ln vs − vs + 1), equals −Bs times the logarithmic strain ln vs. -/
theorem background_pressure_eq_neg_modulus_mul_log_volume (vs Bs : ℝ) (hvs : 0 < vs) (hBs : 0 < Bs) :
    -deriv (fun vs ↦ Bs * (vs * log vs - vs + 1)) vs = (-Bs) * log vs := by
  have hder : HasDerivAt (fun vs ↦ Bs * (vs * log vs - vs + 1)) _ vs :=
    ((((hasDerivAt_id' _).fun_mul ((hasDerivAt_id' _).log (by positivity))).fun_sub (hasDerivAt_id' _)).add_const 1).const_mul Bs
  rw [hder.deriv]
  field_simp
  ring

/-- For the particular free energy F = −Ts·ln(3 + exp(cs·tk/Ts)), the derivative tk·∂F/∂tk at fixed temperature equals the internal energy Ug = F − Ts·∂F/∂Ts. -/
theorem example_free_energy_log_kondo_derivative_eq_internal_energy (cs Ts tk Fg Ug : ℝ) (hcs : 0 < cs) (hTs : 0 < Ts) (htk : 0 < tk)
    (eFg : Fg = (-Ts) * log (3 + exp (cs * tk / Ts)))
    (eUg : Ug = Fg - Ts * deriv (fun Ts ↦ (-Ts) * log (3 + exp (cs * tk / Ts))) Ts) :
    tk * deriv (fun tk ↦ (-Ts) * log (3 + exp (cs * tk / Ts))) tk = Ug := by
  subst eUg eFg
  have hder1 : HasDerivAt (fun tk ↦ (-Ts) * log (3 + exp (cs * tk / Ts))) _ tk :=
    (((((hasDerivAt_id' _).const_mul cs).div_const Ts).exp.const_add 3).log (by positivity)).const_mul (-Ts)
  have hder2 : HasDerivAt (fun Ts ↦ (-Ts) * log (3 + exp (cs * tk / Ts))) _ Ts :=
    (hasDerivAt_id' _).fun_neg.fun_mul ((((hasDerivAt_const _ (cs * tk)).fun_div (hasDerivAt_id' _) (by positivity)).exp.const_add 3).log (by positivity))
  rw [hder1.deriv, hder2.deriv]
  field_simp
  ring

/-- For pp > 0, the inverse coupling u_c = (1/2 + √(pp + 1/4))² satisfies u_c − pp = 1/2 + √(pp + 1/4), which is √u_c. -/
theorem critical_inverse_coupling_sub_p_eq_its_sqrt (pp : ℝ) (hpp : 0 < pp) :
    (1 / 2 + √(pp + 1 / 4)) ^ 2 - pp = 1 / 2 + √(pp + 1 / 4) := by
  grind

/-- For the scaling function φ = √(cs² + sg²·ts²), the combination φ − ts·dφ/dts, which is the internal energy in units of −T_K, equals cs²/φ. -/
theorem sqrt_scaling_function_internal_energy_factor (cs sg ts phiS : ℝ) (hcs : 0 < cs) (hsg : 0 < sg) (hts : 0 < ts)
    (ephiS : phiS = √(cs ^ 2 + sg ^ 2 * ts ^ 2)) :
    phiS - ts * deriv (fun ts ↦ √(cs ^ 2 + sg ^ 2 * ts ^ 2)) ts = cs ^ 2 / phiS := by
  subst ephiS
  have hder : HasDerivAt (fun ts ↦ √(cs ^ 2 + sg ^ 2 * ts ^ 2)) _ ts :=
    ((((hasDerivAt_id' _).fun_pow 2).const_mul (sg ^ 2)).const_add (cs ^ 2)).sqrt (by positivity)
  rw [hder.deriv]
  field_simp
  rw [Real.sq_sqrt (by positivity)]
  ring

end KondoVolumeCollapseBackgroundPressureScaling
